import Mathlib

/-!
# Depletion radius and contact field of a hemispherical nanocontact

A metal hemisphere of radius b is sunk into an n-type semiconductor with uniform permittivity ε and donor density N_D. The free surface is uncharged, with no normal field. In the depletion approximation, the charge density is qN_D (q the elementary charge) out to the depletion radius g, measured from the contact's centre; beyond it, charge and field vanish. With k = qN_D/ε, Gauss's law gives the field magnitude at the metal, F = k(g³/b² − b)/3, and the band bending, ψ_s = (k/3)(g³/b − 3g²/2 + b²/2). With p = g/b, the latter becomes the depletion cubic 2p³ − 3p² + 1 = 3w², where w is the planar depletion width √(2ψ_s/k) divided by b. These expressions are taken as given; the theorems are algebraic identities for them.
-/

open Real

namespace DepletionRadiusAndContactFieldOf

/-- The left side of the depletion cubic, 2p³ − 3p² + 1, factorises as (p − 1)²(2p + 1), where p is the ratio of depletion radius to contact radius. -/
theorem depletion_cubic_factorisation (p : ℝ) (hp : 0 < p) :
    2 * p ^ 3 - 3 * p ^ 2 + 1 = (p - 1) ^ 2 * (2 * p + 1) := by
  ring

/-- With the shifted radius ratio x = p − 1/2, the triple-angle polynomial 4x³ − 3x equals twice the left side of the depletion cubic, minus 1. -/
theorem shifted_depletion_cubic_triple_angle_form (p : ℝ) (hp : 0 < p) :
    4 * (p - 1 / 2) ^ 3 - 3 * (p - 1 / 2) = 2 * (2 * p ^ 3 - 3 * p ^ 2 + 1) - 1 := by
  ring

/-- The expression for the contact field F equals the band bending ψ_s divided by the contact radius b, plus the doping term k(g² − b²)/(2b). -/
theorem contact_field_eq_band_bending_over_radius_plus_doping_term (b g k : ℝ) (hb : 0 < b) (hg : 0 < g) (hk : 0 < k) :
    k * (g ^ 3 / b ^ 2 - b) / 3 = k / 3 * (g ^ 3 / b - 3 * g ^ 2 / 2 + b ^ 2 / 2) / b + k * (g ^ 2 - b ^ 2) / (2 * b) := by
  field_simp
  ring

end DepletionRadiusAndContactFieldOf
